import Mathlib

/-!
# Carrier ceiling in a donor-doped oxide with compensating cation vacancies

In a neutral donor-doped oxide at equilibrium, donor electrons either enter one parabolic conduction band or are bound by non-interacting cation vacancies of charge −qs (in elementary charges). The number of band states per volume below the energy xi, measured from the band edge, is ns·xi^(3/2), where ns = (2m*/ħ²)^(3/2)/(3π²) and m* is the density-of-states mass. The vacancy formation energy with the Fermi level at the band edge is ea > 0; at zero temperature the Fermi level cannot exceed εₘ = ea/qs, which caps the electron density.

With kt the thermal energy k_BT, the electrons' thermal energy spread is s = π·kt/√3. Ls denotes Λ = π²·qs²·kt/(3·ea). At finite temperature, the electron density stays below the zero-temperature ceiling if s < εₘ and the donor site fraction x satisfies qs·(1 − x) ≥ x·(1 + exp Ls). The theorems check calculus and algebra steps toward this condition.
-/

open Real

namespace CarrierCeilingInADonorDoped

/-- For xi > 0, the density of states, the derivative of the state count ns·xi^(3/2) with respect to xi, equals (3/2)·ns·√xi. -/
theorem density_of_states_of_parabolic_band (xi ns : ℝ) (hxi : 0 < xi) (hns : 0 < ns) :
    deriv (fun xi ↦ ns * (√xi) ^ 3) xi = 3 / 2 * ns * √xi := by
  have hder : HasDerivAt (fun xi ↦ ns * (√xi) ^ 3) _ xi :=
    (((hasDerivAt_id' _).sqrt (by positivity)).fun_pow 3).const_mul ns
  rw [hder.deriv]
  field_simp
  ring

/-- With the thermal spread s = π·kt/√3 and the threshold εₘ = ea/qs, the ratio qs·s²/(εₘ·kt) equals π²·qs²·kt/(3·ea), the parameter Λ. -/
theorem lambda_from_thermal_spread (qs ea kt : ℝ) (hqs : 0 < qs) (hea : 0 < ea) (hkt : 0 < kt) :
    qs * (π * kt / √3) ^ 2 / (ea / qs * kt) = π ^ 2 * qs ^ 2 * kt / (3 * ea) := by
  grind

/-- At the donor fraction x = qs/(qs + 1 + exp Ls), the two sides of the condition on x are equal: qs·(1 − x) = (1 + exp Ls)·x. -/
theorem threshold_donor_fraction_gives_equality (qs Ls : ℝ) (hqs : 0 < qs) (hLs : 0 < Ls) :
    qs * (1 - qs / (qs + 1 + exp Ls)) = (1 + exp Ls) * qs / (qs + 1 + exp Ls) := by
  field_simp
  ring

end CarrierCeilingInADonorDoped
